import Mathlib

/-!
# Linear and cubic response of a push-pull depletion Mach-Zehnder modulator

A Mach-Zehnder modulator with equal power splitting and equal, voltage-independent arm losses is held at quadrature. Its arms contain identical abrupt p-n junctions driven in push-pull, giving the phases ks·√(Us + vs) and ks·√(Us − vs). Here ks is a device constant, Us is the reverse bias plus the built-in voltage, and vs is the signal voltage. With the normalised signal x = vs/Us and the static depletion phase p = ks·√Us in radians, the normalised output is S = sin(p·(√(1 + x) − √(1 − x))).

The following series results are taken as given. The coefficient of x³ in S is p/8 − p³/6; in the linear-phase reference sin(p·x) it is −p³/6. For two tones at ω₁ and ω₂, each of amplitude m in x, the amplitude ratio of the output lines at 2ω₁ − ω₂ and ω₁ is, to leading order, (3/4)·m² times the cubic coefficient over the linear one.
-/

open Real

namespace LinearAndCubicResponseOfA

/-- For p > 0, the derivative of the normalised output S with respect to the normalised signal x at x = 0 equals the static depletion phase p. -/
theorem output_slope_eq_static_phase (p : ℝ) (hp : 0 < p) :
    deriv (fun x ↦ sin (p * (√(1 + x) - √(1 - x)))) 0 = p := by
  have hder : HasDerivAt (fun x ↦ sin (p * (√(1 + x) - √(1 - x)))) _ 0 :=
    (((((hasDerivAt_id' _).const_add 1).sqrt (by positivity)).fun_sub (((hasDerivAt_id' _).const_sub 1).sqrt (by positivity))).const_mul p).sin
  rw [hder.deriv]
  norm_num

/-- For positive ks and Us, the derivative of the phase difference between the arms with respect to the signal voltage vs at vs = 0 equals the static depletion phase ks·√Us divided by the total static voltage Us. -/
theorem phase_difference_slope_eq_static_phase_div_voltage (ks Us : ℝ) (hks : 0 < ks) (hUs : 0 < Us) :
    deriv (fun vs ↦ ks * (√(Us + vs) - √(Us - vs))) 0 = ks * √Us / Us := by
  have hder : HasDerivAt (fun vs ↦ ks * (√(Us + vs) - √(Us - vs))) _ 0 :=
    ((((hasDerivAt_id' _).const_add Us).sqrt (by positivity)).fun_sub (((hasDerivAt_id' _).const_sub Us).sqrt (by positivity))).const_mul ks
  rw [hder.deriv]
  grind

/-- For p > 0, three quarters of the cubic coefficient p/8 − p³/6 divided by the linear coefficient p, which is the factor of m² in the two-tone intermodulation ratio, equals (3 − 4p²)/32. -/
theorem intermodulation_ratio_leading_coefficient (p : ℝ) (hp : 0 < p) :
    3 / 4 * (p / 8 - p ^ 3 / 6) / p = (3 - 4 * p ^ 2) / 32 := by
  field_simp
  ring

/-- For p > 0, the modulator's cubic coefficient p/8 − p³/6 divided by the cubic coefficient −p³/6 of the linear-phase reference equals 1 − 3/(4p²). -/
theorem cubic_coefficient_relative_to_linear_reference (p : ℝ) (hp : 0 < p) (hne : (-p ^ 3) / 6 ≠ 0) :
    (p / 8 - p ^ 3 / 6) / ((-p ^ 3) / 6) = 1 - 3 / (4 * p ^ 2) := by
  field_simp
  ring

end LinearAndCubicResponseOfA
